import Mathlib

/-!
# Smoothed effective drain voltage of a MOSFET

In an n-channel MOSFET with voltages referred to the source, v is the drain-source voltage and vs the saturation voltage. The effective drain voltage y follows a hyperbola through the origin with the asymptotes y = vs and y = v + dl, where dl is the smoothing voltage. Both vs and dl are independent of v. With rt = √((vs − v − dl)² + 4·dl·vs), the hyperbola gives y = vs − (vs − v − dl + rt)/2. Dl stands for (√(dl² + 4·dl·vs) − dl)/2.

The drain current follows the gradual-channel approximation with constant mobility and no channel-length modulation, and vs is then the gate voltage minus the threshold voltage. Divided by the gain factor (mobility times oxide capacitance per area times width-to-length ratio), the current is vs·y − y²/2.
-/

open Real

namespace SmoothedEffectiveDrainVoltageOfA

/-- The square of rt equals (v + vs + dl)² − 4·v·vs, an expression symmetric in the drain-source voltage and the saturation voltage. -/
theorem root_sq_eq_symmetric_form (v vs dl rt : ℝ) (hv : 0 < v) (hvs : 0 < vs) (hdl : 0 < dl)
    (ert : rt = √((vs - v - dl) ^ 2 + 4 * dl * vs)) :
    rt ^ 2 = (v + vs + dl) ^ 2 - 4 * v * vs := by
  subst ert
  rw [Real.sq_sqrt (by positivity)]
  ring

/-- The derivative of the effective drain voltage with respect to the drain-source voltage is (vs − y)/rt. -/
theorem deriv_effective_voltage (v vs dl rt y : ℝ) (hv : 0 < v) (hvs : 0 < vs) (hdl : 0 < dl) (hne : rt ≠ 0)
    (ert : rt = √((vs - v - dl) ^ 2 + 4 * dl * vs)) (ey : y = vs - (vs - v - dl + rt) / 2) :
    deriv (fun v ↦ vs - (vs - v - dl + √((vs - v - dl) ^ 2 + 4 * dl * vs)) / 2) v = (vs - y) / rt := by
  subst ey ert
  have hder : HasDerivAt (fun v ↦ vs - (vs - v - dl + √((vs - v - dl) ^ 2 + 4 * dl * vs)) / 2) _ v :=
    (((((hasDerivAt_id' _).const_sub vs).sub_const dl).fun_add ((((((hasDerivAt_id' _).const_sub vs).sub_const dl).fun_pow 2).add_const (4 * dl * vs)).sqrt (by positivity))).div_const 2).const_sub vs
  rw [hder.deriv]
  field_simp
  ring

/-- When the drain-source voltage equals the saturation voltage, the effective drain voltage differs from the saturation voltage by the shortfall Dl = (√(dl² + 4·dl·vs) − dl)/2. -/
theorem shortfall_at_saturation_voltage (vs dl Dl : ℝ) (hvs : 0 < vs) (hdl : 0 < dl)
    (eDl : Dl = (√(dl ^ 2 + 4 * dl * vs) - dl) / 2) :
    vs - (vs - (vs - vs - dl + √((vs - vs - dl) ^ 2 + 4 * dl * vs)) / 2) = Dl := by
  subst eDl
  ring

/-- The derivative of the square-law drain current with respect to the drain-source voltage, divided by the gain factor, is (vs − y)²/rt. -/
theorem deriv_square_law_current_div_gain (v vs dl rt y : ℝ) (hv : 0 < v) (hvs : 0 < vs) (hdl : 0 < dl) (hne : rt ≠ 0)
    (ert : rt = √((vs - v - dl) ^ 2 + 4 * dl * vs)) (ey : y = vs - (vs - v - dl + rt) / 2) :
    deriv (fun v ↦ vs * (vs - (vs - v - dl + √((vs - v - dl) ^ 2 + 4 * dl * vs)) / 2) - (vs - (vs - v - dl + √((vs - v - dl) ^ 2 + 4 * dl * vs)) / 2) ^ 2 / 2) v = (vs - y) ^ 2 / rt := by
  subst ey ert
  have hder : HasDerivAt (fun v ↦ vs * (vs - (vs - v - dl + √((vs - v - dl) ^ 2 + 4 * dl * vs)) / 2) - (vs - (vs - v - dl + √((vs - v - dl) ^ 2 + 4 * dl * vs)) / 2) ^ 2 / 2) _ v :=
    (((((((hasDerivAt_id' _).const_sub vs).sub_const dl).fun_add ((((((hasDerivAt_id' _).const_sub vs).sub_const dl).fun_pow 2).add_const (4 * dl * vs)).sqrt (by positivity))).div_const 2).const_sub vs).const_mul vs).fun_sub ((((((((hasDerivAt_id' _).const_sub vs).sub_const dl).fun_add ((((((hasDerivAt_id' _).const_sub vs).sub_const dl).fun_pow 2).add_const (4 * dl * vs)).sqrt (by positivity))).div_const 2).const_sub vs).fun_pow 2).div_const 2)
  rw [hder.deriv]
  field_simp
  ring

end SmoothedEffectiveDrainVoltageOfA
